import Mathlib

/-!
# Cosmic-ray failure rate of a switch derated at fixed on-resistance

A switch with prescribed on-resistance blocks a fixed voltage V. Its breakdown voltage is xV, where x ≥ 1 is the derating ratio. The specific resistance, and hence the chip area A, is proportional to x^m with m > 0, so log A = m log x + constant (log is the natural logarithm). Cosmic-ray failures are assumed to occur independently, at a rate per area K exp[−B(1 − 1/x)] with positive constants K and B. The total failure rate Λ then obeys log(Λ/Λ₁) = m log x − B + B/x, where Λ₁ is its value at x = 1. For B > m it takes its least value Λ_min at x₀ = B/m. With y = log(x/x₀), the logarithmic distance from this optimum, log(Λ/Λ_min) = m(y + exp(−y) − 1).
-/

open Real

namespace CosmicRayFailureRateOfA

/-- For y > 0, the value of log(Λ/Λ_min) at a breakdown voltage a factor exp y below the optimum, minus its value at the same factor above the optimum, equals 2m(sinh y − y). -/
theorem log_rate_difference_below_and_above_optimum (m y : ℝ) (hm : 0 < m) (hy : 0 < y) :
    m * ((-y) + exp y - 1) - m * (y + exp (-y) - 1) = 2 * m * (sinh y - y) := by
  simp only [Real.sinh_eq, Real.cosh_eq, Real.tanh_eq_sinh_div_cosh]
  field_simp
  ring

/-- The derivative of the logarithm of the total failure rate with respect to x, divided by the derivative of the logarithm of the chip area with respect to x, equals 1 − B/(mx). -/
theorem log_rate_slope_over_log_area_slope (x B m : ℝ) (hx : 0 < x) (hB : 0 < B) (hm : 0 < m)
    (hne : deriv (fun x ↦ m * log x) x ≠ 0) :
    deriv (fun x ↦ m * log x - B + B / x) x / deriv (fun x ↦ m * log x) x = 1 - B / (m * x) := by
  have hder1 : HasDerivAt (fun x ↦ m * log x - B + B / x) _ x :=
    ((((hasDerivAt_id' _).log (by positivity)).const_mul m).sub_const B).fun_add ((hasDerivAt_const _ B).fun_div (hasDerivAt_id' _) (by positivity))
  have hder2 : HasDerivAt (fun x ↦ m * log x) _ x :=
    ((hasDerivAt_id' _).log (by positivity)).const_mul m
  rw [hder1.deriv, hder2.deriv]
  field_simp
  ring

end CosmicRayFailureRateOfA
